import Mathlib

/-!
# The Mataga–Nishimoto–Weiss integral at long range and the charge-transfer energy of TiO₆

In INDO/S, the repulsion between two atoms at distance r is modelled by the Mataga–Nishimoto–Weiss integral γ(r) = fk/(r + a). Here k = e²/(4πε₀), f is the dimensionless Weiss factor, and a is the length 2fk/(γ_AA + γ_BB), with one-centre integrals γ_AA and γ_BB. The theorems use γ/k, so the Coulomb law reads 1/r; x denotes 1/r.

In a regular TiO₆ octahedron with Ti–O distance r, titanium has net charge qM and each oxygen qL, in units of e. With zero differential overlap and no interatomic resonance integrals or bond orders, the oxygen-to-titanium transfer energy is taken as I − A + (qM − 6qL − 1)γ(r) + qL[4γ(√2·r) + γ(2r)]. I and A are the isolated donor's ionisation energy and acceptor's electron affinity; √2·r and 2r are oxygen–oxygen distances. Each atom pair has its own a.
-/

open Real

namespace TheMatagaNishimotoWeissIntegralAt

/-- For positive r, f and a, the Weiss integral γ/k = f/(r + a) equals the leading term f/r, plus the first correction −fa/r², plus the exact remainder fa²/(r²(r + a)). -/
theorem weiss_integral_two_term_expansion_with_remainder (r f a : ℝ) (hr : 0 < r) (hf : 0 < f) (ha : 0 < a) :
    f / (r + a) = f / r - f * a / r ^ 2 + f * a ^ 2 / (r ^ 2 * (r + a)) := by
  field_simp
  ring

/-- For positive f and a, the Weiss integral written in the inverse distance x = 1/r, γ/k = fx/(1 + ax), has derivative f with respect to x at x = 0. -/
theorem weiss_integral_slope_in_inverse_distance_at_zero (f a : ℝ) (hf : 0 < f) (ha : 0 < a) (hne : 1 + a * 0 ≠ 0) :
    deriv (fun x ↦ f * x / (1 + a * x)) 0 = f := by
  have hder : HasDerivAt (fun x ↦ f * x / (1 + a * x)) _ 0 :=
    ((hasDerivAt_id' _).const_mul f).fun_div (((hasDerivAt_id' _).const_mul a).const_add 1) (by positivity)
  rw [hder.deriv]
  ring

/-- For positive r, f and a, the Weiss integral γ/k minus the Coulomb value 1/r equals ((f − 1)r − a)/(r(r + a)). -/
theorem weiss_integral_deviation_from_coulomb_law (r f a : ℝ) (hr : 0 < r) (hf : 0 < f) (ha : 0 < a) :
    f / (r + a) - 1 / r = ((f - 1) * r - a) / (r * (r + a)) := by
  field_simp
  ring

/-- With each γ replaced by its leading term, the coefficient of fk/r in the TiO₆ transfer energy is the sum (qM − 6qL − 1) + qL(4/√2 + 1/2). This sum equals qM − (11/2 − 2√2)qL − 1. -/
theorem octahedron_transfer_energy_leading_coefficient (qM qL : ℝ) :
    (qM - 6 * qL - 1) * 1 + qL * (4 * (1 / √2) + 1 / 2) = qM - (11 / 2 - 2 * √2) * qL - 1 := by
  grind

end TheMatagaNishimotoWeissIntegralAt
